import Mathlib

/-!
# Temperature exponents of electron-impact dissociation rates

Electrons with an isotropic, non-relativistic Maxwellian velocity distribution dissociate molecules at rest. The electron temperature in energy units (Boltzmann constant times temperature) is t, and the dissociation threshold energy is D; both are positive. Two cross sections are considered, both zero for collision energies E up to D. Above D, the line-of-centres cross section is s₀(1 − D/E) and the step cross section is s₀, with s₀ constant. The corresponding rate coefficients are taken to be proportional to √t · exp(−D/t) and √t · (1 + D/t) · exp(−D/t). The common prefactor s₀√(8/(π mₑ)), with mₑ the electron mass, does not depend on t and is omitted. The temperature exponent is t times the derivative with respect to t of the logarithm of the rate coefficient, at fixed D.
-/

open Real

namespace TemperatureExponentsOfElectronImpactDissociation

/-- For the line-of-centres cross section, the temperature exponent of the dissociation rate coefficient is 1/2 plus the ratio of threshold energy to electron temperature. -/
theorem line_of_centres_rate_temperature_exponent (t D : ℝ) (ht : 0 < t) (hD : 0 < D) :
    t * deriv (fun t ↦ log (√t * exp ((-D) / t))) t = 1 / 2 + D / t := by
  have hder : HasDerivAt (fun t ↦ log (√t * exp ((-D) / t))) _ t :=
    (((hasDerivAt_id' _).sqrt (by positivity)).fun_mul ((hasDerivAt_const _ (-D)).fun_div (hasDerivAt_id' _) (by positivity)).exp).log (by positivity)
  rw [hder.deriv]
  field_simp
  rw [Real.sq_sqrt (by positivity)]
  ring

/-- For the step cross section, the temperature exponent of the dissociation rate coefficient is 1/2 + x²/(1 + x), where x = D/t is the ratio of threshold energy to electron temperature. -/
theorem step_rate_temperature_exponent (t D : ℝ) (ht : 0 < t) (hD : 0 < D) :
    t * deriv (fun t ↦ log (√t * (1 + D / t) * exp ((-D) / t))) t = 1 / 2 + (D / t) ^ 2 / (1 + D / t) := by
  have hder : HasDerivAt (fun t ↦ log (√t * (1 + D / t) * exp ((-D) / t))) _ t :=
    ((((hasDerivAt_id' _).sqrt (by positivity)).fun_mul (((hasDerivAt_const _ D).fun_div (hasDerivAt_id' _) (by positivity)).const_add 1)).fun_mul ((hasDerivAt_const _ (-D)).fun_div (hasDerivAt_id' _) (by positivity)).exp).log (by positivity)
  rw [hder.deriv]
  field_simp
  rw [Real.sq_sqrt (by positivity)]
  ring

end TemperatureExponentsOfElectronImpactDissociation
